import Mathlib

/-!
# Random telegraph noise in a filament: state probability and resistance step

A single defect in a resistive filament switches at random between state 1 (uncharged) and state 2 (charged). The rates of leaving the states are constant, 1/a1 and 1/a2, so a1 and a2 are the mean dwell times in states 1 and 2. Pc is the probability of finding the defect in state 1 at a time lag tt after it was found in state 1.

The filament is an ohmic cylinder of length LL, cross-section A and resistivity rr. The charged defect removes all carriers from a part s of the cross-section, s < A, over a length l < LL. The resistivity elsewhere is unchanged. The current density is taken as uniform over the conducting part of each slice, so that the slices add in series.
-/

open Real

namespace RandomTelegraphNoiseInAFilament

/-- The exponential expression for the probability Pc of finding state 1 satisfies the rate equation: its derivative with respect to the lag tt is the loss term −Pc/a1 plus the gain term (1 − Pc)/a2. -/
theorem state_one_probability_satisfies_rate_equation (a1 a2 tt Pc : ℝ) (ha1 : 0 < a1) (ha2 : 0 < a2) (htt : 0 < tt)
    (ePc : Pc = a1 / (a1 + a2) + a2 / (a1 + a2) * exp ((-tt) * (1 / a1 + 1 / a2))) :
    deriv (fun tt ↦ a1 / (a1 + a2) + a2 / (a1 + a2) * exp ((-tt) * (1 / a1 + 1 / a2))) tt = (-Pc) / a1 + (1 - Pc) / a2 := by
  subst ePc
  have hder : HasDerivAt (fun tt ↦ a1 / (a1 + a2) + a2 / (a1 + a2) * exp ((-tt) * (1 / a1 + 1 / a2))) _ tt :=
    (((hasDerivAt_id' _).fun_neg.mul_const (1 / a1 + 1 / a2)).exp.const_mul (a2 / (a1 + a2))).const_add (a1 / (a1 + a2))
  rw [hder.deriv]
  field_simp
  ring

/-- The filament's resistance with the defect charged, divided by its resistance with the defect uncharged, minus one, equals (l/LL) · s/(A − s). -/
theorem relative_resistance_step_of_filament (A s l LL rr : ℝ) (hA : 0 < A) (hs : 0 < s) (hl : 0 < l) (hLL : 0 < LL) (hrr : 0 < rr)
    (hne : A - s ≠ 0) :
    (rr * (LL - l) / A + rr * l / (A - s)) / (rr * LL / A) - 1 = l / LL * s / (A - s) := by
  field_simp
  ring

end RandomTelegraphNoiseInAFilament
